import Mathlib

/-!
# Quantum defects of a Rydberg electron from the quadrupole and anisotropic polarisability of a linear core

A Rydberg electron moves, without penetration, outside a fixed, axially symmetric ionic core of charge Z. The core's quadrupole and polarisability are treated to first order at fixed principal and orbital quantum numbers n and l, in atomic units. Here dm is the quantum defect, lam the axial projection of the orbital angular momentum, Ls = l(l+1), and ps the average of P₂(cos θ), with θ measured from the axis. Qs is the core's quadrupole moment about its centre of charge, and gas is the polarisability anisotropy α∥ − α⊥. They enter the defect through the effective quadrupole moment Q_eff(n) = Qs + 2·Z·gas·(3 − Ls/n²)/(3(4Ls − 3)).

In the first theorem, q1 and q2 are point charges at axial positions z1 and z2, with quadrupole moment Σ q·z². In the last, z1 and z2 are instead principal quantum numbers within one Rydberg series.
-/

open Real

namespace QuantumDefectsOfARydbergElectron

/-- For two positive point charges on the axis, the quadrupole moment about their centre of charge equals the quadrupole moment about the origin minus the squared dipole moment divided by the total charge. -/
theorem two_charge_quadrupole_about_centre_of_charge (q1 q2 z1 z2 : ℝ) (hq1 : 0 < q1) (hq2 : 0 < q2) (hz1 : 0 < z1) (hz2 : 0 < z2) :
    q1 * (z1 - (q1 * z1 + q2 * z2) / (q1 + q2)) ^ 2 + q2 * (z2 - (q1 * z1 + q2 * z2) / (q1 + q2)) ^ 2 = q1 * z1 ^ 2 + q2 * z2 ^ 2 - (q1 * z1 + q2 * z2) ^ 2 / (q1 + q2) := by
  field_simp
  ring

/-- The derivative of the Rydberg energy −Z²/(2(n − dm)²) with respect to the quantum defect dm, taken at dm = 0, is −Z²/n³. -/
theorem rydberg_energy_derivative_at_zero_defect (Z n : ℝ) (hZ : 0 < Z) (hn : 0 < n) (hne : 2 * (n - 0) ^ 2 ≠ 0) :
    deriv (fun dm ↦ (-Z ^ 2) / (2 * (n - dm) ^ 2)) 0 = (-Z ^ 2) / n ^ 3 := by
  have hder : HasDerivAt (fun dm ↦ (-Z ^ 2) / (2 * (n - dm) ^ 2)) _ 0 :=
    (hasDerivAt_const _ (-Z ^ 2)).fun_div ((((hasDerivAt_id' _).const_sub n).fun_pow 2).const_mul 2) (by positivity)
  rw [hder.deriv]
  grind

/-- The part of the numerator of ⟨cos²θ⟩ that does not contain lam, (l+1)²(2l−1) + l²(2l+3), factorises as (2l+1)(2Ls − 1). -/
theorem cos_sq_average_numerator_factorises (l Ls : ℝ) (hl : 0 < l) (eLs : Ls = l * (l + 1)) :
    (l + 1) ^ 2 * (2 * l - 1) + l ^ 2 * (2 * l + 3) = (2 * l + 1) * (2 * Ls - 1) := by
  subst eLs
  ring

/-- With ⟨cos²θ⟩ taken as the sum of the two squared coefficients in the spherical-harmonic recurrence for cos θ, the expression (3⟨cos²θ⟩ − 1)/2 equals ps = (Ls − 3·lam²)/(4Ls − 3). -/
theorem p2_average_closed_form (l lam Ls ps : ℝ) (hl : 0 < l) (hne : 4 * Ls - 3 ≠ 0)
    (hne1 : (2 * l - 1) * (2 * l + 1) ≠ 0) (eLs : Ls = l * (l + 1))
    (eps : ps = (Ls - 3 * lam ^ 2) / (4 * Ls - 3)) :
    (3 * (((l + 1) ^ 2 - lam ^ 2) / ((2 * l + 1) * (2 * l + 3)) + (l ^ 2 - lam ^ 2) / ((2 * l - 1) * (2 * l + 1))) - 1) / 2 = ps := by
  subst eps eLs
  grind

/-- For angular momenta l and l+2, with Ls′ = (l+2)(l+3), the coefficient 2(Ls + Ls′) − (Ls − Ls′)² equals −12(l+1)(l+2). This is the coefficient of the r⁻³ integral in the relation between the r⁻³ and r⁻² radial integrals connecting two such states of one shell. -/
theorem l_to_l_plus_two_radial_coefficient_factorises (l Ls : ℝ) (hl : 0 < l) (eLs : Ls = l * (l + 1)) :
    2 * (Ls + (l + 2) * (l + 3)) - (Ls - (l + 2) * (l + 3)) ^ 2 = (-12) * (l + 1) * (l + 2) := by
  subst eLs
  ring

/-- For positive Qs and gas, and two members of a series with the same l and principal quantum numbers z1 and z2, Q_eff(z2) − Q_eff(z1) = 2·Z·gas·Ls/(3(4Ls − 3)) · (1/z1² − 1/z2²). The difference is proportional to the polarisability anisotropy and independent of the permanent quadrupole moment. -/
theorem effective_quadrupole_difference_within_series (Z Qs gas z1 z2 l Ls : ℝ) (hZ : 0 < Z) (hQs : 0 < Qs) (hgas : 0 < gas) (hz1 : 0 < z1)
    (hz2 : 0 < z2) (hl : 0 < l) (hne : 3 * (4 * (l * (l + 1)) - 3) ≠ 0)
    (hne1 : 3 * (4 * Ls - 3) ≠ 0) (eLs : Ls = l * (l + 1)) :
    Qs + 2 * Z * gas * (3 - l * (l + 1) / z2 ^ 2) / (3 * (4 * (l * (l + 1)) - 3)) - (Qs + 2 * Z * gas * (3 - l * (l + 1) / z1 ^ 2) / (3 * (4 * (l * (l + 1)) - 3))) = 2 * Z * gas * Ls / (3 * (4 * Ls - 3)) * (1 / z1 ^ 2 - 1 / z2 ^ 2) := by
  subst eLs
  ring

end QuantumDefectsOfARydbergElectron
